import Mathlib

/-!
# Si content of an Au alloy droplet at a Si-to-Ge wire junction with a slow shutter

A wire of radius R grows from a well-mixed Au alloy droplet of constant volume V. Si leaves the droplet only into the wire, whose Si concentration is a constant k times the liquid's concentration c (both in atoms per volume). After a steady state with c = c₀, the Si supply per grown length falls as exp(−z/S), where z is the length grown since the supply began to fall and S is the supply's decay length. The Si balance for y = c/c₀, taken as a premise, is

L·dy/dz + y = exp(−z/S).

Here L = V/(kπR²) is the reservoir length, over which c would decay by a factor e after an abrupt cut. The symbols yS and yE are the values at z of the profiles y for unequal lengths (L ≠ S) and equal lengths (L = S). Derivatives are with respect to z.
-/

open Real

namespace SiContentOfAnAuAlloy

/-- For positive, unequal reservoir and supply lengths L and S, the profile y = (L·exp(−z/L) − S·exp(−z/S))/(L − S) satisfies the Si balance L·dy/dz + y = exp(−z/S) at every grown length z > 0. -/
theorem slow_shutter_profile_satisfies_si_balance (z L S yS : ℝ) (hz : 0 < z) (hL : 0 < L) (hS : 0 < S) (hne : L - S ≠ 0)
    (eyS : yS = (L * exp ((-z) / L) - S * exp ((-z) / S)) / (L - S)) :
    L * deriv (fun z ↦ (L * exp ((-z) / L) - S * exp ((-z) / S)) / (L - S)) z + yS = exp ((-z) / S) := by
  subst eyS
  have hder : HasDerivAt (fun z ↦ (L * exp ((-z) / L) - S * exp ((-z) / S)) / (L - S)) _ z :=
    ((((hasDerivAt_id' _).fun_neg.div_const L).exp.const_mul L).fun_sub (((hasDerivAt_id' _).fun_neg.div_const S).exp.const_mul S)).div_const (L - S)
  rw [hder.deriv]
  field_simp
  ring

/-- When the supply decays over the reservoir length L > 0 itself, the profile y = (1 + z/L)·exp(−z/L) satisfies the Si balance L·dy/dz + y = exp(−z/L) at every grown length z > 0. -/
theorem equal_length_profile_satisfies_si_balance (z L yE : ℝ) (hz : 0 < z) (hL : 0 < L) (eyE : yE = (1 + z / L) * exp ((-z) / L)) :
    L * deriv (fun z ↦ (1 + z / L) * exp ((-z) / L)) z + yE = exp ((-z) / L) := by
  subst eyE
  have hder : HasDerivAt (fun z ↦ (1 + z / L) * exp ((-z) / L)) _ z :=
    (((hasDerivAt_id' _).div_const L).const_add 1).fun_mul ((hasDerivAt_id' _).fun_neg.div_const L).exp
  rw [hder.deriv]
  field_simp
  ring

end SiContentOfAnAuAlloy
